import Mathlib

/-!
# Hydrogen-bond adhesion of hydroxylated wafer faces

Two hydroxylated wafer faces in contact are joined by hydrogen bonds across the gap. The bridging sites are alike and independent, each is either bridged or unbridged, and they are in thermal equilibrium. The faces are separated reversibly as a closed system, with no bridges left at infinite separation.

x is the binding free energy of a site at contact divided by k_BT, positive when the bridge is favoured. The bridges' contribution to the work of adhesion, per site and in units of k_BT, is log(1 + exp x), and the bridged fraction at contact is 1/(1 + exp(−x)).

For the temperature dependence, t is the thermal energy k_BT, ep the energy released when a site becomes bridged, and ds the entropy lost in doing so, divided by k_B. Both ep and ds are independent of temperature, the contact gap is fixed, and x = ep/t − ds. tht is the bridged fraction at t.
-/

open Real

namespace HydrogenBondAdhesionOfHydroxylatedWafer

/-- For positive binding free energy, the derivative of the bridges' work of adhesion per site, in units of k_BT, with respect to x equals the bridged fraction at contact. -/
theorem deriv_adhesion_work_eq_bridged_fraction (x : ℝ) (hx : 0 < x) :
    deriv (fun x ↦ log (1 + exp x)) x = 1 / (1 + exp (-x)) := by
  have hder : HasDerivAt (fun x ↦ log (1 + exp x)) _ x :=
    ((hasDerivAt_id' _).exp.const_add 1).log (by positivity)
  rw [hder.deriv]
  simp only [Real.exp_add, Real.exp_sub, Real.exp_neg]
  field_simp
  ring

/-- For positive released energy and positive entropy loss, the derivative of the bridged fraction with respect to the thermal energy t is −tht·(1 − tht)·ep/t². -/
theorem deriv_bridged_fraction_wrt_thermal_energy (t ep ds tht : ℝ) (ht : 0 < t) (hep : 0 < ep) (hds : 0 < ds)
    (etht : tht = 1 / (1 + exp (ds - ep / t))) :
    deriv (fun t ↦ 1 / (1 + exp (ds - ep / t))) t = (-tht) * (1 - tht) * ep / t ^ 2 := by
  subst etht
  have hder : HasDerivAt (fun t ↦ 1 / (1 + exp (ds - ep / t))) _ t :=
    (hasDerivAt_const _ 1).fun_div ((((hasDerivAt_const _ ep).fun_div (hasDerivAt_id' _) (by positivity)).const_sub ds).exp.const_add 1) (by positivity)
  rw [hder.deriv]
  field_simp
  ring

end HydrogenBondAdhesionOfHydroxylatedWafer
